import Mathlib

/-!
# Slip velocity and interface waves in Zuber's model of pool boiling

A horizontal heater under a deep, saturated pool supplies the heat flux qq, all of which evaporates liquid. The latent heat per unit mass is hf; the liquid and vapour densities are rl and rv. Both phases are inviscid and incompressible. Vapour rises in circular jets on a square lattice, with diameter half the spacing, so the jets cover the area fraction frac = π/16. An equal mass of liquid descends between them. The coefficient bb = π/(16 − π) equals frac/(1 − frac).

A jet wall is treated as a flat interface between uniform streams with signed velocities Ul (liquid) and Uv (vapour). For a small wave of wavenumber k and angular frequency om, the dispersion relation balances the inertial term rl·(om − k·Ul)² + rv·(om − k·Uv)² against surface tension.
-/

open Real

namespace SlipVelocityAndInterfaceWavesIn

/-- The upward speed of the vapour, qq/(frac·rv·hf), and the downward speed of the liquid, qq/((1 − frac)·rl·hf), add up to a slip velocity equal to the vapour speed times 1 + bb·rv/rl. -/
theorem slip_velocity_from_heat_flux (rl rv hf qq bb frac : ℝ) (hrl : 0 < rl) (hrv : 0 < rv) (hhf : 0 < hf) (hqq : 0 < qq)
    (hne : 16 - π ≠ 0) (hne1 : (1 - frac) * rl * hf ≠ 0) (ebb : bb = π / (16 - π))
    (efrac : frac = π / 16) :
    qq / (frac * rv * hf) + qq / ((1 - frac) * rl * hf) = qq / (frac * rv * hf) * (1 + bb * rv / rl) := by
  subst efrac ebb
  field_simp

/-- For positive real k, om, Ul, Uv, rl and rv, the inertial term of the dispersion relation equals (rl + rv)·(om − k·Ū)² plus the slip term rv/(1 + rv/rl)·k²·(Uv − Ul)². Here Ū = (rl·Ul + rv·Uv)/(rl + rv) is the density-weighted mean velocity. -/
theorem dispersion_inertial_term_completed_square (k om Ul Uv rl rv : ℝ) (hk : 0 < k) (hom : 0 < om) (hUl : 0 < Ul) (hUv : 0 < Uv)
    (hrl : 0 < rl) (hrv : 0 < rv) :
    rl * (om - k * Ul) ^ 2 + rv * (om - k * Uv) ^ 2 = (rl + rv) * (om - k * (rl * Ul + rv * Uv) / (rl + rv)) ^ 2 + rv / (1 + rv / rl) * k ^ 2 * (Uv - Ul) ^ 2 := by
  field_simp
  ring

end SlipVelocityAndInterfaceWavesIn
